import Mathlib

/-!
# Depolarisation field of a ferroelectric film between imperfect electrodes

A ferroelectric film of thickness d carries a fixed uniform polarisation P along its normal, here positive (left to right). It contains no free charge and lies between two equal metal electrodes with linear screening of screening length L. The interfaces carry no sheet of free charge and no dipole layer. The relative permittivities are eb for the film background and ee for the electrodes; e0 is the vacuum permittivity.

Es and Ds are the field and the displacement in the film at short circuit. EV is the field in the film when the left electrode's bulk potential is higher by V than the right one's. The variable s is the charge per area moved from the right electrode to the left one. Energies are per area, without terms that depend on P alone.
-/

open Real

namespace DepolarisationFieldOfAFerroelectricFilm

/-- The short-circuit field Es, inserted into the film relation D = e0·eb·E + P, gives the displacement Ds. -/
theorem short_circuit_field_gives_displacement (d L P eb ee e0 Ds Es : ℝ) (hd : 0 < d) (hL : 0 < L) (hP : 0 < P) (heb : 0 < eb)
    (hee : 0 < ee) (he0 : 0 < e0) (eDs : Ds = ee * d * P / (ee * d + 2 * L * eb))
    (eEs : Es = (-2) * L * P / (e0 * (ee * d + 2 * L * eb))) :
    e0 * eb * Es + P = Ds := by
  subst eEs eDs
  field_simp
  ring

/-- At s = Ds, the derivatives of the film energy and of the energy of both electrodes with respect to the transferred charge s are equal and opposite. -/
theorem energy_derivatives_cancel_at_short_circuit_charge (d L P eb ee e0 Ds : ℝ) (hd : 0 < d) (hL : 0 < L) (hP : 0 < P) (heb : 0 < eb)
    (hee : 0 < ee) (he0 : 0 < e0) (eDs : Ds = ee * d * P / (ee * d + 2 * L * eb)) :
    deriv (fun s ↦ d * (s - P) ^ 2 / (2 * e0 * eb)) Ds = -deriv (fun s ↦ L * s ^ 2 / (e0 * ee)) Ds := by
  subst eDs
  have hder1 : HasDerivAt (fun s ↦ d * (s - P) ^ 2 / (2 * e0 * eb)) _ (ee * d * P / (ee * d + 2 * L * eb)) :=
    ((((hasDerivAt_id' _).sub_const P).fun_pow 2).const_mul d).div_const (2 * e0 * eb)
  have hder2 : HasDerivAt (fun s ↦ L * s ^ 2 / (e0 * ee)) _ (ee * d * P / (ee * d + 2 * L * eb)) :=
    (((hasDerivAt_id' _).fun_pow 2).const_mul L).div_const (e0 * ee)
  rw [hder1.deriv, hder2.deriv]
  field_simp
  ring

/-- At the transferred charge Ds, the energies of the film and the two electrodes add up to L·d·P²/(e0·(ee·d + 2·L·eb)). -/
theorem energy_at_short_circuit_charge (d L P eb ee e0 Ds : ℝ) (hd : 0 < d) (hL : 0 < L) (hP : 0 < P) (heb : 0 < eb)
    (hee : 0 < ee) (he0 : 0 < e0) (eDs : Ds = ee * d * P / (ee * d + 2 * L * eb)) :
    d * (Ds - P) ^ 2 / (2 * e0 * eb) + L * Ds ^ 2 / (e0 * ee) = L * d * P ^ 2 / (e0 * (ee * d + 2 * L * eb)) := by
  subst eDs
  field_simp
  ring

/-- The total energy at the transferred charge Ds equals −½ times the polarisation P times the potential drop Es·d across the film. -/
theorem energy_eq_neg_half_polarisation_mul_film_drop (d L P eb ee e0 Ds Es : ℝ) (hd : 0 < d) (hL : 0 < L) (hP : 0 < P) (heb : 0 < eb)
    (hee : 0 < ee) (he0 : 0 < e0) (eDs : Ds = ee * d * P / (ee * d + 2 * L * eb))
    (eEs : Es = (-2) * L * P / (e0 * (ee * d + 2 * L * eb))) :
    d * (Ds - P) ^ 2 / (2 * e0 * eb) + L * Ds ^ 2 / (e0 * ee) = (-P) * Es * d / 2 := by
  subst eEs eDs
  field_simp
  ring

/-- The reciprocal of the short-circuit field's magnitude, −1/Es, is the sum of the constant e0·eb/P and a term proportional to the film thickness d. -/
theorem reciprocal_field_magnitude_linear_in_thickness (d L P eb ee e0 Es : ℝ) (hd : 0 < d) (hL : 0 < L) (hP : 0 < P) (heb : 0 < eb)
    (hee : 0 < ee) (he0 : 0 < e0) (hne : Es ≠ 0)
    (eEs : Es = (-2) * L * P / (e0 * (ee * d + 2 * L * eb))) :
    (-1) / Es = e0 * eb / P + e0 * ee * d / (2 * L * P) := by
  subst eEs
  field_simp
  ring

/-- For a film of thickness 2·L·eb/ee, the short-circuit field is half of the open-circuit field −P/(e0·eb). -/
theorem half_open_circuit_field_at_crossover_thickness (L P eb ee e0 : ℝ) (hL : 0 < L) (hP : 0 < P) (heb : 0 < eb) (hee : 0 < ee) (he0 : 0 < e0) :
    (-2) * L * P / (e0 * (ee * (2 * L * eb / ee) + 2 * L * eb)) = (-P) / (2 * e0 * eb) := by
  field_simp
  ring

/-- With the field EV in the film, the potential drops across the film and in the two electrodes add up to the applied voltage V. -/
theorem potential_drops_sum_to_applied_voltage (d L P eb ee e0 V EV : ℝ) (hd : 0 < d) (hL : 0 < L) (hP : 0 < P) (heb : 0 < eb)
    (hee : 0 < ee) (he0 : 0 < e0) (hV : 0 < V)
    (eEV : EV = (ee * V - 2 * L * P / e0) / (ee * d + 2 * L * eb)) :
    EV * d + 2 * L * (e0 * eb * EV + P) / (e0 * ee) = V := by
  subst eEV
  field_simp
  ring

end DepolarisationFieldOfAFerroelectricFilm
